import Mathlib

/-!
# Unreacted silanols in bifunctional silylation of a long row of sites

A model pore wall consists of independent rows of sites. Each site initially carries a silanol independently with probability f, where 0 < f ≤ 1. A bifunctional reagent bonds two adjacent free silanols of one row in a single irreversible step, at a constant rate k per free pair. Silanols and bonded reagent are immobile, and no reagent attaches by one end. The variable tau = kt is the dimensionless exposure after time t.

For an infinitely long row, the fraction of the initial silanols still free is θ = exp(−2f(1 − exp(−tau))); this formula is taken as given here. The variable z stands for exp(−tau), so θ = exp(−2f(1 − z)), and z = 0 corresponds to infinite exposure. There θ reaches the plateau exp(−2f), leaving a residue of f·exp(−2f) free silanols per wall site.
-/

open Real

namespace UnreactedSilanolsInBifunctionalSilylationOf

/-- At tau = 0, the derivative of the long-row unreacted fraction θ with respect to the exposure tau is −2f. -/
theorem unreacted_fraction_initial_slope (f : ℝ) (hf : 0 < f) :
    deriv (fun tau ↦ exp ((-2) * f * (1 - exp (-tau)))) 0 = (-2) * f := by
  have hder : HasDerivAt (fun tau ↦ exp ((-2) * f * (1 - exp (-tau)))) _ 0 :=
    (((hasDerivAt_id' _).fun_neg.exp.const_sub 1).const_mul ((-2) * f)).exp
  rw [hder.deriv]
  norm_num

/-- Written as a function of z = exp(−tau), the long-row unreacted fraction has derivative 2f·exp(−2f) with respect to z at z = 0, that is, 2f times its plateau value. -/
theorem unreacted_fraction_slope_in_z_at_plateau (f : ℝ) (hf : 0 < f) :
    deriv (fun z ↦ exp ((-2) * f * (1 - z))) 0 = 2 * f * exp ((-2) * f) := by
  have hder : HasDerivAt (fun z ↦ exp ((-2) * f * (1 - z))) _ 0 :=
    (((hasDerivAt_id' _).const_sub 1).const_mul ((-2) * f)).exp
  rw [hder.deriv]
  ring

/-- At any positive exposure tau, half the rate of loss of the long-row unreacted fraction, −(1/2)·dθ/dtau, equals f·exp(−tau)·θ. -/
theorem half_loss_rate_of_unreacted_fraction (f tau : ℝ) (hf : 0 < f) (htau : 0 < tau) :
    (-deriv (fun tau ↦ exp ((-2) * f * (1 - exp (-tau)))) tau) / 2 = f * exp (-tau) * exp ((-2) * f * (1 - exp (-tau))) := by
  have hder : HasDerivAt (fun tau ↦ exp ((-2) * f * (1 - exp (-tau)))) _ tau :=
    (((hasDerivAt_id' _).fun_neg.exp.const_sub 1).const_mul ((-2) * f)).exp
  rw [hder.deriv]
  ring

/-- The residue per wall site, f·exp(−2f), has derivative (1 − 2f)·exp(−2f) with respect to the initial silanol probability f. -/
theorem residue_per_site_derivative_in_silanol_probability (f : ℝ) (hf : 0 < f) :
    deriv (fun f ↦ f * exp ((-2) * f)) f = (1 - 2 * f) * exp ((-2) * f) := by
  have hder : HasDerivAt (fun f ↦ f * exp ((-2) * f)) _ f :=
    (hasDerivAt_id' _).fun_mul ((hasDerivAt_id' _).const_mul (-2)).exp
  rw [hder.deriv]
  ring

end UnreactedSilanolsInBifunctionalSilylationOf
